import Mathlib

/-!
# The infinite-range Ising model and hydrogen in an elastic crystal

Ns Ising spins with sum Ms have energy −Js·Ms²/(2Ns) − hs·Ms (coupling Js, field hs); bt is the inverse temperature 1/(k_B·T), and Ks = bt·Js. A Hubbard–Stratonovich variable x turns the partition function into an integral of exp(−Ns·bt·φ), where φ(x) = Js·x²/2 − ln[2cosh(bt·(Js·x+hs))]/bt. At a global minimum ms, the curvature is φ″ = Js·Ds, with Ds = 1−Ks·(1−ms²).

The model also describes hydrogen in a homogeneously strained, linearly elastic cubic crystal with Ns sites (occupied means spin up), volume per site vs, elastic constants Ca = C₁₁ and Cb = C₁₂, and bulk modulus Bs. Each atom, at chemical potential mus, has energy −Ps·th, where Ps is its elastic dipole strength and th the dilatation. The traceless strain has diagonal components e1, e2, −e1−e2. In elastic_attraction_at_relaxed_dilatation alone, Ms is the number of hydrogen atoms.
-/

open Real

namespace TheInfiniteRangeIsingModelAnd

/-- The exponent −Ns·Ks·x²/2 + Ks·Ms·x equals a Gaussian exponent centred at x = Ms/Ns plus the spin interaction term Ks·Ms²/(2Ns). -/
theorem hubbard_stratonovich_completing_square (x Ms Ns Ks : ℝ) (hNs : 0 < Ns) (hKs : 0 < Ks) :
    (-Ns) * Ks * x ^ 2 / 2 + Ks * Ms * x = (-Ns) * Ks * (x - Ms / Ns) ^ 2 / 2 + Ks * Ms ^ 2 / (2 * Ns) := by
  field_simp
  ring

/-- The derivative of φ with respect to x is Js·(x − tanh(bt·(Js·x + hs))). -/
theorem effective_potential_derivative (x hs Js bt : ℝ) (hJs : 0 < Js) (hbt : 0 < bt) :
    deriv (fun x ↦ Js * x ^ 2 / 2 - log (2 * cosh (bt * (Js * x + hs))) / bt) x = Js * (x - tanh (bt * (Js * x + hs))) := by
  have hder : HasDerivAt (fun x ↦ Js * x ^ 2 / 2 - log (2 * cosh (bt * (Js * x + hs))) / bt) _ x :=
    ((((hasDerivAt_id' _).fun_pow 2).const_mul Js).div_const 2).fun_sub (((((((hasDerivAt_id' _).const_mul Js).add_const hs).const_mul bt).cosh.const_mul 2).log (by positivity)).div_const bt)
  rw [hder.deriv]
  simp only [Real.sinh_eq, Real.cosh_eq, Real.tanh_eq_sinh_div_cosh]
  field_simp
  ring

/-- The quartic Taylor coefficient of bt·φ at ms, taken as 2Ks⁴(1 − ms²)(1 − 3ms²)/24 and divided by the rescaling factor (Ks·Ds)², equals a₄ = Ks²(1 − ms²)(1 − 3ms²)/(12Ds²). This is stated for positive Ks, Ds and ms. -/
theorem quartic_coefficient_after_rescaling (Ks Ds ms : ℝ) (hKs : 0 < Ks) (hDs : 0 < Ds) (hms : 0 < ms) :
    2 * Ks ^ 4 * (1 - ms ^ 2) * (1 - 3 * ms ^ 2) / (24 * (Ks * Ds) ^ 2) = Ks ^ 2 * (1 - ms ^ 2) * (1 - 3 * ms ^ 2) / (12 * Ds ^ 2) := by
  field_simp
  ring

/-- For positive Ks, Ds and ms, take the rescaled cubic and quartic coefficients a₃ = Ks^(3/2)·ms·(1 − ms²)/(3Ds^(3/2)) and a₄ = Ks²(1 − ms²)(1 − 3ms²)/(12Ds²). The combination 15a₃²/2 − 3a₄, which is the coefficient of 1/Ns in Laplace's method, equals 5Ks³ms²(1 − ms²)²/(6Ds³) − Ks²(1 − ms²)(1 − 3ms²)/(4Ds²). -/
theorem laplace_correction_coefficient_closed_form (Ks Ds ms : ℝ) (hKs : 0 < Ks) (hDs : 0 < Ds) (hms : 0 < ms) :
    15 * ((√Ks) ^ 3 * ms * (1 - ms ^ 2) / (3 * (√Ds) ^ 3)) ^ 2 / 2 - 3 * Ks ^ 2 * (1 - ms ^ 2) * (1 - 3 * ms ^ 2) / (12 * Ds ^ 2) = 5 * Ks ^ 3 * ms ^ 2 * (1 - ms ^ 2) ^ 2 / (6 * Ds ^ 3) - Ks ^ 2 * (1 - ms ^ 2) * (1 - 3 * ms ^ 2) / (4 * Ds ^ 2) := by
  grind

/-- The elastic energy density of the diagonal strains th/3 + e1, th/3 + e2, th/3 − e1 − e2 in a cubic crystal is the sum of two parts. One is th²/2 times the bulk modulus (Ca + 2Cb)/3, and the other is (Ca − Cb)/2 times the sum of the squared traceless components. -/
theorem cubic_elastic_energy_splits_into_bulk_and_traceless_parts (th e1 e2 Ca Cb : ℝ) (hCa : 0 < Ca) (hCb : 0 < Cb) :
    Ca * ((th / 3 + e1) ^ 2 + (th / 3 + e2) ^ 2 + (th / 3 - e1 - e2) ^ 2) / 2 + Cb * ((th / 3 + e1) * (th / 3 + e2) + (th / 3 + e1) * (th / 3 - e1 - e2) + (th / 3 + e2) * (th / 3 - e1 - e2)) = (Ca + 2 * Cb) / 3 * th ^ 2 / 2 + (Ca - Cb) * (e1 ^ 2 + e2 ^ 2 + (e1 + e2) ^ 2) / 2 := by
  ring

/-- For Ms hydrogen atoms at the dilatation Ps·Ms/(Bs·vs·Ns), the elastic energy plus the dipole energy equals −Ps²·Ms²/(2Ns·vs·Bs). -/
theorem elastic_attraction_at_relaxed_dilatation (Ms Ns Bs vs Ps : ℝ) (hNs : 0 < Ns) (hBs : 0 < Bs) (hvs : 0 < vs) (hPs : 0 < Ps) :
    Ns * vs * Bs * (Ps * Ms / (Bs * vs * Ns)) ^ 2 / 2 - Ps * (Ps * Ms / (Bs * vs * Ns)) * Ms = (-Ps ^ 2) * Ms ^ 2 / (2 * Ns * vs * Bs) := by
  field_simp
  ring

/-- With (Ns + Ms)/2 hydrogen atoms and the dilatation Ps·(1 + x)/(2Bs·vs), the elastic, dipole and reservoir energies add up to Ns·J·x²/2 − (J·x + h)·Ms − Ns·(J + mus)/2. Here J = Ps²/(4Bs·vs) and h = J + mus/2. -/
theorem hydrogen_energy_in_ising_form (x Ms mus Ns Bs vs Ps : ℝ) (hNs : 0 < Ns) (hBs : 0 < Bs) (hvs : 0 < vs) (hPs : 0 < Ps) :
    Ns * vs * Bs * (Ps * (1 + x) / (2 * Bs * vs)) ^ 2 / 2 - Ps * (Ps * (1 + x) / (2 * Bs * vs)) * (Ns + Ms) / 2 - mus * (Ns + Ms) / 2 = Ns * Ps ^ 2 / (4 * Bs * vs) * x ^ 2 / 2 - (Ps ^ 2 / (4 * Bs * vs) * x + Ps ^ 2 / (4 * Bs * vs) + mus / 2) * Ms - Ns * (Ps ^ 2 / (4 * Bs * vs) + mus) / 2 := by
  field_simp
  ring

/-- The expression (J·Ds/vs)·(2/θ₁)² for the bulk modulus at fixed chemical potential equals Bs·Ds. Here J = Ps²/(4Bs·vs), and θ₁ = Ps/(Bs·vs) is the dilatation at full occupation. -/
theorem bulk_modulus_at_fixed_chemical_potential (Ds Bs vs Ps : ℝ) (hDs : 0 < Ds) (hBs : 0 < Bs) (hvs : 0 < vs) (hPs : 0 < Ps) :
    Ps ^ 2 / (4 * Bs * vs) * Ds / vs * (2 * Bs * vs / Ps) ^ 2 = Bs * Ds := by
  field_simp
  ring

end TheInfiniteRangeIsingModelAnd
